import Mathlib

/-!
# Rate constants and the energy sum of a cyclic surface etching reaction

A surface site is etched through a closed series of steps at fixed temperature T and fixed gas pressures. Each cycle removes one formula unit of the solid and restores the site one unit deeper. The rate constants follow transition-state theory with transmission coefficient 1.

All energies are molar free energies divided by RT. u1, u2, u3 belong to the intermediates and t1, t2, t3 to the transition states, where ti follows ui. g is the reaction free energy of one cycle. v1 = u1 + g and z1 = t1 + g belong to the first intermediate and the first transition state one cycle later. p1, p2, p3 are the forward and m1, m2, m3 the backward rate constants of the three steps, divided by k_B T/h.

D3 is the sum over all nine pairs of exp(ti − uj − g) for i ≥ j and exp(ti − uj) for i < j.
-/

open Real

namespace RateConstantsAndTheEnergySum

/-- In a three-step cycle, the product of the forward rate constants divided by the product of the backward ones equals exp(−g). -/
theorem forward_over_backward_rate_constants_eq_exp_neg_reaction_energy (t1 t2 t3 u1 u2 u3 g m1 m2 m3 p1 p2 p3 : ℝ) (em1 : m1 = exp (u2 - t1))
    (em2 : m2 = exp (u3 - t2)) (em3 : m3 = exp (u1 + g - t3)) (ep1 : p1 = exp (u1 - t1))
    (ep2 : p2 = exp (u2 - t2)) (ep3 : p3 = exp (u3 - t3)) :
    p1 * p2 * p3 / (m1 * m2 * m3) = exp (-g) := by
  subst ep3 ep2 ep1 em3 em2 em1
  simp only [Real.exp_add, Real.exp_sub, Real.exp_neg]
  field_simp

/-- For a one-step cycle, the forward minus the backward rate constant, in units of k_B T/h, equals (exp(−g) − 1)/exp(t1 − u1 − g). -/
theorem one_step_net_rate_eq_cycle_formula (t1 u1 g : ℝ) :
    exp (u1 - t1) - exp (u1 + g - t1) = (exp (-g) - 1) / exp (t1 - u1 - g) := by
  simp only [Real.exp_add, Real.exp_sub, Real.exp_neg]
  field_simp

/-- The sum D3 keeps its value when the three-step cycle is counted from the second intermediate, with the first intermediate and the first transition state placed last at v1 and z1. -/
theorem energy_sum_unchanged_by_starting_at_second_intermediate (t1 t2 t3 u1 u2 u3 g D3 v1 z1 : ℝ)
    (eD3 : D3 = exp (t1 - u1 - g) + exp (t2 - u1 - g) + exp (t3 - u1 - g) + exp (t1 - u2) + exp (t2 - u2 - g) + exp (t3 - u2 - g) + exp (t1 - u3) + exp (t2 - u3) + exp (t3 - u3 - g))
    (ev1 : v1 = u1 + g) (ez1 : z1 = t1 + g) :
    exp (t2 - u2 - g) + exp (t3 - u2 - g) + exp (z1 - u2 - g) + exp (t2 - u3) + exp (t3 - u3 - g) + exp (z1 - u3 - g) + exp (t2 - v1) + exp (t3 - v1) + exp (z1 - v1 - g) = D3 := by
  subst ez1 ev1 eD3
  ring

/-- The derivative of ln D3 with respect to t2, at fixed g and fixed other free energies, is the fraction of D3 contributed by the terms that contain t2. -/
theorem deriv_log_energy_sum_eq_share_of_second_transition_state (t1 t2 t3 u1 u2 u3 g D3 : ℝ)
    (eD3 : D3 = exp (t1 - u1 - g) + exp (t2 - u1 - g) + exp (t3 - u1 - g) + exp (t1 - u2) + exp (t2 - u2 - g) + exp (t3 - u2 - g) + exp (t1 - u3) + exp (t2 - u3) + exp (t3 - u3 - g)) :
    deriv (fun t2 ↦ log (exp (t1 - u1 - g) + exp (t2 - u1 - g) + exp (t3 - u1 - g) + exp (t1 - u2) + exp (t2 - u2 - g) + exp (t3 - u2 - g) + exp (t1 - u3) + exp (t2 - u3) + exp (t3 - u3 - g))) t2 = (exp (t2 - u1 - g) + exp (t2 - u2 - g) + exp (t2 - u3)) / D3 := by
  subst eD3
  have hder : HasDerivAt (fun t2 ↦ log (exp (t1 - u1 - g) + exp (t2 - u1 - g) + exp (t3 - u1 - g) + exp (t1 - u2) + exp (t2 - u2 - g) + exp (t3 - u2 - g) + exp (t1 - u3) + exp (t2 - u3) + exp (t3 - u3 - g))) _ t2 :=
    (((((((((((hasDerivAt_id' _).sub_const u1).sub_const g).exp.const_add (exp (t1 - u1 - g))).add_const (exp (t3 - u1 - g))).add_const (exp (t1 - u2))).fun_add (((hasDerivAt_id' _).sub_const u2).sub_const g).exp).add_const (exp (t3 - u2 - g))).add_const (exp (t1 - u3))).fun_add ((hasDerivAt_id' _).sub_const u3).exp).add_const (exp (t3 - u3 - g))).log (by positivity)
  rw [hder.deriv]
  ring

end RateConstantsAndTheEnergySum
